import Mathlib

/-!
# Sense-amplifier gate area and the energy of a memory read

A sense amplifier whose input transistors each have gate area A serves m columns with bit-line capacitance C at supply voltage V. Its Gaussian offset has standard deviation M/√A (Pelgrom's law). The yield requires a bit-line swing exceeding a fixed margin by z standard deviations. The area-dependent read energy is U = aa/√A + bb·A, with bit-line coefficient aa = mCVzM and amplifier coefficient bb = κcV², where κcA is the amplifier's area-proportional switched capacitance.

Starting from the area that minimises U, the matching coefficient improves from M to rM, with 0 < r < 1, and t = r^(1/3). In units of the old minimum, U becomes (2t³ + 1)/3 with the area kept and the swing lowered, (2 + t⁶)/3 with the swing kept and the area reduced, and t² with both reoptimised.
-/

open Real

namespace SenseAmplifierGateAreaAndThe

/-- For positive aa, bb and A, the derivative of the area-dependent read energy aa/√A + bb·A with respect to the gate area A is bb − aa/(2(√A)³). -/
theorem read_energy_derivative_in_gate_area (aa bb A : ℝ) (haa : 0 < aa) (hbb : 0 < bb) (hA : 0 < A) :
    deriv (fun A ↦ aa / √A + bb * A) A = bb - aa / (2 * (√A) ^ 3) := by
  have hder : HasDerivAt (fun A ↦ aa / √A + bb * A) _ A :=
    ((hasDerivAt_const _ aa).fun_div ((hasDerivAt_id' _).sqrt (by positivity)) (by positivity)).fun_add ((hasDerivAt_id' _).const_mul bb)
  rw [hder.deriv]
  ring

/-- After matching improves, the energy (2t³ + 1)/3 with the area kept differs from the reoptimised energy t² by (t − 1)²(2t + 1)/3, all in units of the old minimum of U. -/
theorem excess_energy_with_area_kept_factorises (t : ℝ) (ht : 0 < t) :
    (2 * t ^ 3 + 1) / 3 - t ^ 2 = (t - 1) ^ 2 * (2 * t + 1) / 3 := by
  ring

/-- After matching improves, the energy (2 + t⁶)/3 with the swing kept differs from the reoptimised energy t² by (t² − 1)²(t² + 2)/3, all in units of the old minimum of U. -/
theorem excess_energy_with_swing_kept_factorises (t : ℝ) (ht : 0 < t) :
    (2 + t ^ 6) / 3 - t ^ 2 = (t ^ 2 - 1) ^ 2 * (t ^ 2 + 2) / 3 := by
  ring

end SenseAmplifierGateAreaAndThe
